import Mathlib

/-!
# Wafer curvature from the spot spacing of parallel reflected laser beams

Five equally spaced parallel laser beams in one plane of incidence strike an initially flat GaN-on-sapphire wafer at the angle al from its normal. The detector is perpendicular to the original reflected beams, at the distance Ls along the middle beam. The footprint position x runs along the surface in the beams' forward direction, with x = 0 at the middle footprint; ss is the separation of neighbouring footprints.

The surface then takes the height fs = hh − th·x − kap·x²/2, with a small height change hh, tilt th (normal turned towards +x) and curvature kap (positive when convex towards the beams). To first order in these, the turn of a reflected beam moves its spot by 2(th + kap·x)(Ls − x·sin al), and the height moves it by −2·fs·sin al. The total spot displacement is dy. Angles are in radians; the theorems take al, x, Ls, kap, th, hh and ss positive.
-/

open Real

namespace WaferCurvatureFromTheSpotSpacing

/-- The spot motions due to the turn of the reflected beam and to the surface height add up to dy = 2·Ls·th − 2·hh·sin al + 2·Ls·kap·x − kap·x²·sin al. -/
theorem spot_displacement_from_beam_turn_and_surface_height (al x Ls kap th hh dy fs : ℝ) (hal : 0 < al) (hx : 0 < x) (hLs : 0 < Ls) (hkap : 0 < kap)
    (hth : 0 < th) (hhh : 0 < hh)
    (edy : dy = 2 * Ls * th - 2 * hh * sin al + 2 * Ls * kap * x - kap * x ^ 2 * sin al)
    (efs : fs = hh - th * x - kap * x ^ 2 / 2) :
    2 * (th + kap * x) * (Ls - x * sin al) - 2 * sin al * fs = dy := by
  subst efs edy
  ring

/-- The spot displacement for the outer footprint x = 2·ss minus that for x = −2·ss, divided by the four gaps, equals 2·Ls·kap·ss. This change in mean spot spacing is proportional to the curvature and contains neither the tilt nor the height change. -/
theorem mean_spacing_change_independent_of_tilt_and_height (al Ls kap th hh ss : ℝ) (hal : 0 < al) (hLs : 0 < Ls) (hkap : 0 < kap) (hth : 0 < th)
    (hhh : 0 < hh) (hss : 0 < ss) :
    (2 * Ls * th - 2 * hh * sin al + 2 * Ls * kap * (2 * ss) - kap * (2 * ss) ^ 2 * sin al - (2 * Ls * th - 2 * hh * sin al + 2 * Ls * kap * ((-2) * ss) - kap * ((-2) * ss) ^ 2 * sin al)) / 4 = 2 * Ls * kap * ss := by
  ring

end WaferCurvatureFromTheSpotSpacing
